import Mathlib

/-!
# Competition of two reactive gases on a sputter target

Ions sputter a metal target while two diatomic gases, 1 and 2, supply atoms that bind to its surface. Each site holds at most one atom. Molecules are captured, both atoms at once, with a probability proportional to the bare fraction of sites. Sputtering is the only loss of bound atoms, and removed atoms do not return. All fluxes are constant.

For gas i = 1, 2, bi is the atom gain of a fully bare target divided by the atom loss of a target fully covered by gas i. The number of atoms that a fully bare target gains per incident ion is ai. Yc is the mean number of bound atoms removed per ion striking an occupied site, here equal for both gases. D is the number of incident ions per site since the target was bare, and s is the coverage of gas i at D divided by ai.
-/

open Real

namespace CompetitionOfTwoReactiveGasesOn

/-- The amount by which the steady coverages of the two gases, each taken alone, add up to more than one is b1 b2 − 1 after multiplication by (1 + b1)(1 + b2). -/
theorem single_gas_coverage_sum_excess (b1 b2 : ℝ) (hb1 : 0 < b1) (hb2 : 0 < b2) :
    b1 * (1 + b2) + b2 * (1 + b1) - (1 + b1) * (1 + b2) = b1 * b2 - 1 := by
  ring

/-- The derivative of the steady coverage of gas 1, b1/(1 + b1 + b2), with respect to b2 at fixed b1 is −b1/(1 + b1 + b2)². -/
theorem deriv_steady_coverage_wrt_competitor (b1 b2 : ℝ) (hb1 : 0 < b1) (hb2 : 0 < b2) :
    deriv (fun b2 ↦ b1 / (1 + b1 + b2)) b2 = (-b1) / (1 + b1 + b2) ^ 2 := by
  have hder : HasDerivAt (fun b2 ↦ b1 / (1 + b1 + b2)) _ b2 :=
    (hasDerivAt_const _ b1).fun_div ((hasDerivAt_id' _).const_add (1 + b1)) (by positivity)
  rw [hder.deriv]
  ring

/-- For equal yields, the coverages a1 s and a2 s with s = (1 − exp(−(a1 + a2 + Yc) D))/(a1 + a2 + Yc) satisfy the rate equation of gas 1: the change of its coverage with ion dose per site is capture on bare sites minus loss by sputtering. -/
theorem equal_yield_coverage_satisfies_rate_equation (a1 a2 Yc D s : ℝ) (ha1 : 0 < a1) (ha2 : 0 < a2) (hYc : 0 < Yc) (hD : 0 < D)
    (es : s = (1 - exp ((-(a1 + a2 + Yc)) * D)) / (a1 + a2 + Yc)) :
    deriv (fun D ↦ a1 * ((1 - exp ((-(a1 + a2 + Yc)) * D)) / (a1 + a2 + Yc))) D = a1 * (1 - a1 * s - a2 * s) - Yc * a1 * s := by
  subst es
  have hder : HasDerivAt (fun D ↦ a1 * ((1 - exp ((-(a1 + a2 + Yc)) * D)) / (a1 + a2 + Yc))) _ D :=
    ((((hasDerivAt_id' _).const_mul (-(a1 + a2 + Yc))).exp.const_sub 1).div_const (a1 + a2 + Yc)).const_mul a1
  rw [hder.deriv]
  field_simp
  ring

end CompetitionOfTwoReactiveGasesOn
